import Mathlib

/-!
# Algebra of the spectral check-bit bounds for SEC and SEC-DED codes

A binary code stores k data bits in n = k + r cells, with r check bits. The following facts are taken as given. Averages ⟨·⟩ use the code's normalised Walsh power spectrum, with spectral variable λ = n − 2w(u), where w(u) counts the ones in the Walsh index u. Any polynomial g non-negative on [−n, n] satisfies ⟨g⟩ ≥ 2⁻ʳ g(n). Single-error-correcting (SEC) codes have ⟨λ⟩ = 0 and ⟨λ²⟩ = n; those also detecting double errors (SEC-DED) additionally have ⟨λ³⟩ = 0. The equally weighted points λ = ±√n share these three moments. Choosing g = (λ + t)² for SEC and g = (λ + n)(λ + t)² for SEC-DED gives lower bounds g(n)/⟨g⟩ on 2ʳ.

Below, n is the code length, treated as real, t is the free parameter of g, and y stands for λ.
-/

open Real

namespace AlgebraOfTheSpectralCheckBit

/-- For positive n and t, the mean of the quadratic (λ + t)² over the two points λ = ±√n is n + t². -/
theorem sec_quadratic_two_point_mean (n t : ℝ) (hn : 0 < n) (ht : 0 < t) :
    ((√n + t) ^ 2 + ((-√n) + t) ^ 2) / 2 = n + t ^ 2 := by
  grind

/-- For positive n and t, the SEC bound expression (n + t)²/(n + t²) equals n + 1 minus the term n(t − 1)²/(n + t²). -/
theorem sec_bound_eq_length_add_one_sub_deficit (n t : ℝ) (hn : 0 < n) (ht : 0 < t) :
    (n + t) ^ 2 / (n + t ^ 2) = n + 1 - n * (t - 1) ^ 2 / (n + t ^ 2) := by
  field_simp
  ring

/-- For positive n, t and y, the cubic (y + n)(y + t)² expands in the spectral variable y with coefficients 1, n + 2t, 2nt + t² and nt², from the third power down to the constant term. -/
theorem sec_ded_cubic_expansion (n t y : ℝ) (hn : 0 < n) (ht : 0 < t) (hy : 0 < y) :
    (y + n) * (y + t) ^ 2 = y ^ 3 + (n + 2 * t) * y ^ 2 + (2 * n * t + t ^ 2) * y + n * t ^ 2 := by
  ring

/-- For positive n and t, the mean of the cubic (λ + n)(λ + t)² over the two points λ = ±√n is n(n + 2t + t²). -/
theorem sec_ded_cubic_two_point_mean (n t : ℝ) (hn : 0 < n) (ht : 0 < t) :
    ((√n + n) * (√n + t) ^ 2 + ((-√n) + n) * ((-√n) + t) ^ 2) / 2 = n * (n + 2 * t + t ^ 2) := by
  grind

/-- For positive n and t, the SEC-DED bound expression 2(n + t)²/(n + 2t + t²) equals 2n minus the term 2(n − 1)t²/(n + 2t + t²). -/
theorem sec_ded_bound_eq_twice_length_sub_deficit (n t : ℝ) (hn : 0 < n) (ht : 0 < t) :
    2 * (n + t) ^ 2 / (n + 2 * t + t ^ 2) = 2 * n - 2 * (n - 1) * t ^ 2 / (n + 2 * t + t ^ 2) := by
  field_simp
  ring

end AlgebraOfTheSpectralCheckBit
